import Mathlib

/-!
# Area ratio of rectangular and round-ended stencil apertures

A stencil lies flat on a board, and its vertical-walled aperture is filled flush with solder paste. The area ratio is the area of the opening divided by the wall area (perimeter times stencil thickness). For a slow, straight lift with constant stress limits, negligible paste weight and a pad covering the whole opening, the paste stays on the pad when this ratio exceeds the limiting wall shear stress divided by the limiting pad adhesion stress.

Here ls is the aperture's overall length, ws its width and ts the stencil thickness, all positive. A rectangle has area ratio ls·ws/(2·ts·(ls + ws)). For ls ≥ ws, replacing its short sides by semicircles of diameter ws, at the same overall length and width, gives area ls·ws − (1 − π/4)·ws² and perimeter 2·ls + (π − 2)·ws. The theorems take these expressions as given.
-/

open Real

namespace AreaRatioOfRectangularAndRound

/-- At fixed length and stencil thickness, the derivative of the rectangle's area ratio with respect to its width ws is ls²/(2·ts·(ls + ws)²). -/
theorem rectangle_area_ratio_deriv_width (ls ws ts : ℝ) (hls : 0 < ls) (hws : 0 < ws) (hts : 0 < ts) :
    deriv (fun ws ↦ ls * ws / (2 * ts * (ls + ws))) ws = ls ^ 2 / (2 * ts * (ls + ws) ^ 2) := by
  have hder : HasDerivAt (fun ws ↦ ls * ws / (2 * ts * (ls + ws))) _ ws :=
    ((hasDerivAt_id' _).const_mul ls).fun_div (((hasDerivAt_id' _).const_add ls).const_mul (2 * ts)) (by positivity)
  rw [hder.deriv]
  field_simp
  ring

/-- At fixed width and stencil thickness, the derivative of the rectangle's area ratio with respect to its length ls is ws²/(2·ts·(ls + ws)²). -/
theorem rectangle_area_ratio_deriv_length (ls ws ts : ℝ) (hls : 0 < ls) (hws : 0 < ws) (hts : 0 < ts) :
    deriv (fun ls ↦ ls * ws / (2 * ts * (ls + ws))) ls = ws ^ 2 / (2 * ts * (ls + ws) ^ 2) := by
  have hder : HasDerivAt (fun ls ↦ ls * ws / (2 * ts * (ls + ws))) _ ls :=
    ((hasDerivAt_id' _).mul_const ws).fun_div (((hasDerivAt_id' _).add_const ws).const_mul (2 * ts)) (by positivity)
  rw [hder.deriv]
  field_simp
  ring

/-- For nonzero denominators, the area ratio of the round-ended aperture minus that of the rectangle with the same overall length, width and stencil thickness equals (1 − π/4)·ws²·(ls − ws)/(ts·(ls + ws)·(2·ls + (π − 2)·ws)). -/
theorem rounded_minus_rectangle_area_ratio (ls ws ts : ℝ) (hls : 0 < ls) (hws : 0 < ws) (hts : 0 < ts)
    (hne : ts * (2 * ls + (π - 2) * ws) ≠ 0)
    (hne1 : ts * (ls + ws) * (2 * ls + (π - 2) * ws) ≠ 0) :
    (ls * ws - (1 - π / 4) * ws ^ 2) / (ts * (2 * ls + (π - 2) * ws)) - ls * ws / (2 * ts * (ls + ws)) = (1 - π / 4) * ws ^ 2 * (ls - ws) / (ts * (ls + ws) * (2 * ls + (π - 2) * ws)) := by
  grind

end AreaRatioOfRectangularAndRound
